import Mathlib

/-!
# Molecular drag channel: throughput, compression and pumping speed

Gas in molecular flow is dragged along a straight channel of width b and depth g by one wall moving at velocity U; three walls are fixed. Premises: ideal gas at uniform temperature, diffuse reflection, Maxwell distribution displaced by the drift velocity ws, no leaks, drift momentum flux negligible in the force balance. q is k_B·T, m0 the molecular mass, n the number density, vbs the mean thermal speed, dp the pressure gradient dp/dx, G0 = n·ws the particle flux density. The throughput is Q0 = s0·p − cc·dp/dx; S0s and cs are s0 and cc in terms of the channel data. ps is the pressure at distance x from the inlet, p1 the inlet pressure, L1 the channel length, K the outlet-to-inlet pressure ratio, K0s or k0 its zero-throughput value, Sform the inlet pumping speed Q0/p1.
-/

open Real

namespace MolecularDragChannelThroughputCompressionAnd

/-- At constant particle flux density, the derivative of the drift momentum flux with respect to number density is minus the molecular mass times the square of the drift velocity. -/
theorem deriv_drift_momentum_flux_wrt_density (m0 n G0 : ℝ) (hm0 : 0 < m0) (hn : 0 < n) (hG0 : 0 < G0) :
    deriv (fun n ↦ m0 * G0 ^ 2 / n) n = (-m0) * (G0 / n) ^ 2 := by
  have hder : HasDerivAt (fun n ↦ m0 * G0 ^ 2 / n) _ n :=
    (hasDerivAt_const _ (m0 * G0 ^ 2)).fun_div (hasDerivAt_id' _) (by positivity)
  rw [hder.deriv]
  ring

/-- With the stated drift velocity, the net momentum the gas receives from the moving and fixed walls, per unit length and time, equals the channel cross-section times the pressure gradient. -/
theorem drift_velocity_satisfies_force_balance (q m0 U b g n dp vbs ws : ℝ) (hq : 0 < q) (hm0 : 0 < m0) (hU : 0 < U) (hb : 0 < b)
    (hg : 0 < g) (hn : 0 < n) (hdp : 0 < dp) (evbs : vbs = √(8 * q / (π * m0)))
    (ews : ws = b * U / (2 * (b + g)) - 2 * b * g * dp / ((b + g) * n * m0 * vbs)) :
    n * m0 * vbs / 4 * (b * (U - ws) - (b + 2 * g) * ws) = b * g * dp := by
  subst ews evbs
  field_simp
  ring

/-- For the stated drift velocity, the throughput (pressure times cross-section times drift velocity) equals S0s times the pressure minus cs times the pressure gradient. -/
theorem throughput_eq_drag_term_sub_gradient_term (q m0 U b g n dp S0s vbs cs ws : ℝ) (hq : 0 < q) (hm0 : 0 < m0) (hU : 0 < U) (hb : 0 < b)
    (hg : 0 < g) (hn : 0 < n) (hdp : 0 < dp) (eS0s : S0s = U * b ^ 2 * g / (2 * (b + g)))
    (evbs : vbs = √(8 * q / (π * m0))) (ecs : cs = π * vbs * b ^ 2 * g ^ 2 / (4 * (b + g)))
    (ews : ws = b * U / (2 * (b + g)) - 2 * b * g * dp / ((b + g) * n * m0 * vbs)) :
    n * q * b * g * ws = S0s * n * q - cs * dp := by
  subst ews ecs evbs eS0s
  grind

/-- The ratio of the coefficients S0s and cs is 2U divided by π times the mean thermal speed times the channel depth. The channel width cancels. -/
theorem drag_to_backflow_coefficient_ratio (q m0 U b g S0s vbs cs : ℝ) (hq : 0 < q) (hm0 : 0 < m0) (hU : 0 < U) (hb : 0 < b)
    (hg : 0 < g) (eS0s : S0s = U * b ^ 2 * g / (2 * (b + g)))
    (evbs : vbs = √(8 * q / (π * m0))) (ecs : cs = π * vbs * b ^ 2 * g ^ 2 / (4 * (b + g))) :
    S0s / cs = 2 * U / (π * vbs * g) := by
  subst ecs evbs eS0s
  field_simp
  ring

/-- The stated exponential pressure profile satisfies the throughput equation with constant coefficients: cc times the pressure gradient equals s0 times the pressure minus the throughput. -/
theorem pressure_profile_satisfies_throughput_equation (x s0 cc Q0 p1 ps : ℝ) (hx : 0 < x) (hs0 : 0 < s0) (hcc : 0 < cc) (hQ0 : 0 < Q0)
    (hp1 : 0 < p1) (eps : ps = Q0 / s0 + (p1 - Q0 / s0) * exp (s0 * x / cc)) :
    cc * deriv (fun x ↦ Q0 / s0 + (p1 - Q0 / s0) * exp (s0 * x / cc)) x = s0 * ps - Q0 := by
  subst eps
  have hder : HasDerivAt (fun x ↦ Q0 / s0 + (p1 - Q0 / s0) * exp (s0 * x / cc)) _ x :=
    ((((hasDerivAt_id' _).const_mul s0).div_const cc).exp.const_mul (p1 - Q0 / s0)).const_add (Q0 / s0)
  rw [hder.deriv]
  field_simp
  ring

/-- If the pumping speed is s0·(K0s − K)/(K0s − 1), the pressure profile reaches K times the inlet pressure at the channel outlet. -/
theorem pumping_speed_formula_gives_outlet_pressure (s0 cc p1 L1 K K0s Sform : ℝ) (hs0 : 0 < s0) (hcc : 0 < cc) (hp1 : 0 < p1) (hL1 : 0 < L1)
    (hK : 0 < K) (hne : K0s - 1 ≠ 0) (eK0s : K0s = exp (s0 * L1 / cc))
    (eSform : Sform = s0 * (K0s - K) / (K0s - 1)) :
    Sform * p1 / s0 + (p1 - Sform * p1 / s0) * exp (s0 * L1 / cc) = K * p1 := by
  subst eSform eK0s
  field_simp
  ring

/-- At fixed s0 and fixed actual compression K, the derivative of the pumping speed with respect to the zero-flow compression k0 is s0·(K − 1)/(k0 − 1)². -/
theorem deriv_pumping_speed_wrt_zero_flow_compression (s0 K k0 : ℝ) (hs0 : 0 < s0) (hK : 0 < K) (hk0 : 0 < k0) (hne : k0 - 1 ≠ 0)
    (hne1 : (k0 - 1) ^ 2 ≠ 0) :
    deriv (fun k0 ↦ s0 * (k0 - K) / (k0 - 1)) k0 = s0 * (K - 1) / (k0 - 1) ^ 2 := by
  have hder : HasDerivAt (fun k0 ↦ s0 * (k0 - K) / (k0 - 1)) _ k0 :=
    (((hasDerivAt_id' _).sub_const K).const_mul s0).fun_div ((hasDerivAt_id' _).sub_const 1) hne
  rw [hder.deriv]
  ring

end MolecularDragChannelThroughputCompressionAnd
